import Mathlib

/-!
# Stresses and strain around a spherical particle

In an isotropic, linearly elastic body with spherical symmetry and no body forces, srr and sth are the radial and hoop stresses at distance r from the centre, with tension positive. The equilibrium theorem takes them in the form srr = k1 + k2/r³ and sth = k1 − k2/(2r³), with constants k1 and k2 that are both positive.

The strain theorem concerns a different case, in which k1 and k2 would have opposite signs: a spherical particle of radius a is bonded inside a concentric matrix shell of outer radius b, whose outer surface is free of traction. Thermal mismatch puts the particle under the pressure p > 0. Y is Young's modulus of the matrix, v is its Poisson's ratio, taken as positive, and f = a³/b³ is the volume fraction of the particle.
-/

open Real

namespace StressesAndStrainAroundASpherical

/-- For positive k1 and k2, the stresses srr = k1 + k2/r³ and sth = k1 − k2/(2r³) satisfy radial equilibrium: r times the derivative of the radial stress with respect to r equals −2(srr − sth). -/
theorem radial_equilibrium_of_inverse_cube_stresses (r k1 k2 srr sth : ℝ) (hr : 0 < r) (hk1 : 0 < k1) (hk2 : 0 < k2)
    (esrr : srr = k1 + k2 / r ^ 3) (esth : sth = k1 - k2 / (2 * r ^ 3)) :
    r * deriv (fun r ↦ k1 + k2 / r ^ 3) r = (-2) * (srr - sth) := by
  subst esth esrr
  have hder : HasDerivAt (fun r ↦ k1 + k2 / r ^ 3) _ r :=
    ((hasDerivAt_const _ k2).fun_div ((hasDerivAt_id' _).fun_pow 3) (by positivity)).const_add k1
  rw [hder.deriv]
  field_simp
  ring

/-- With the shell's radial and hoop stresses at r = a inserted, Hooke's law gives the elastic hoop strain of the matrix at the interface as p(1 + v + 2f(1 − 2v))/(2Y(1 − f)). -/
theorem elastic_hoop_strain_of_shell_at_interface (a b p Y v f : ℝ) (ha : 0 < a) (hb : 0 < b) (hp : 0 < p) (hY : 0 < Y) (hv : 0 < v)
    (hne : 1 - a ^ 3 / b ^ 3 ≠ 0) (hne1 : 2 * Y * (1 - f) ≠ 0) (ef : f = a ^ 3 / b ^ 3) :
    ((1 - v) * (p * (a ^ 3 / b ^ 3 + a ^ 3 / (2 * a ^ 3)) / (1 - a ^ 3 / b ^ 3)) - v * (p * (a ^ 3 / b ^ 3 - a ^ 3 / a ^ 3) / (1 - a ^ 3 / b ^ 3))) / Y = p * (1 + v + 2 * f * (1 - 2 * v)) / (2 * Y * (1 - f)) := by
  subst ef
  field_simp
  ring

end StressesAndStrainAroundASpherical
